import Mathlib

/-!
# Density of states and Fermi velocity of free electrons

Independent electrons of mass ms move freely in three dimensions, with plane-wave states of wave number k and energy hs²k²/(2·ms). Here hs is the reduced Planck constant ħ. The variable en is an electron energy, measured from the bottom of the band, and ks is the Fermi wave number.

The number of states per spin and volume up to the wave number k is k³/(6π²), and the density of states is its derivative with respect to energy. At the Fermi energy the density of states per spin and volume is ms·ks/(2π²·hs²), the velocity is hs·ks/ms, and the electron density, with both spins counted, is ks³/(3π²). The quantities ms, hs, en and ks are positive.
-/

open Real

namespace DensityOfStatesAndFermiVelocity

/-- The derivative with respect to energy of the number of free-electron states per spin and volume up to the energy en is ms·√(2·ms·en)/(2π²·hs³). -/
theorem deriv_number_of_states_eq_density_of_states (ms hs en : ℝ) (hms : 0 < ms) (hhs : 0 < hs) (hen : 0 < en) :
    deriv (fun en ↦ (√(2 * ms * en)) ^ 3 / (6 * π ^ 2 * hs ^ 3)) en = ms * √(2 * ms * en) / (2 * π ^ 2 * hs ^ 3) := by
  have hder : HasDerivAt (fun en ↦ (√(2 * ms * en)) ^ 3 / (6 * π ^ 2 * hs ^ 3)) _ en :=
    ((((hasDerivAt_id' _).const_mul (2 * ms)).sqrt (by positivity)).fun_pow 3).div_const (6 * π ^ 2 * hs ^ 3)
  rw [hder.deriv]
  field_simp
  ring

/-- Two thirds of the density of states per spin and volume at the Fermi energy, times the square of the Fermi velocity, equals the electron density divided by the electron mass. -/
theorem two_thirds_density_of_states_mul_fermi_velocity_sq (ms ks hs : ℝ) (hms : 0 < ms) (hks : 0 < ks) (hhs : 0 < hs) :
    2 * (ms * ks / (2 * π ^ 2 * hs ^ 2)) * (hs * ks / ms) ^ 2 / 3 = ks ^ 3 / (3 * π ^ 2 * ms) := by
  field_simp

end DensityOfStatesAndFermiVelocity
